import Mathlib

/-!
# Disturb voltages in a floating-gate memory array without select transistors

A floating-gate transistor sits at each crossing of m1 word lines and n1 bit lines. Every line is an equipotential, and there are no select transistors. A cell's voltage is its word-line potential minus its bit-line potential. One cell is selected for programming. ws and wi are the potentials of the selected and an unselected word line, bt and bj those of the selected and an unselected bit line. v0 is the voltage of the selected cell. Dr, Dc and Du are the voltage magnitudes allowed for cells sharing only the selected word line, only the selected bit line, or neither; lam is the selected cell's voltage divided by Dr + Dc + Du. For tunnelling, x is the magnitude of the oxide field, and the current density is taken as a constant times x² exp(−B1/x) (Fowler–Nordheim law), with B1 a positive constant.
-/

open Real

namespace DisturbVoltagesInAFloatingGate

/-- The voltage of the selected cell equals that of the cell on the selected word line and an unselected bit line, minus that of the unselected cell, plus that of the cell on the unselected word line and the selected bit line. -/
theorem selected_cell_voltage_eq_sum_around_loop (ws wi bt bj : ℝ) :
    ws - bj - (wi - bj) + (wi - bt) = ws - bt := by
  ring

/-- With the selected word line at bt + v0 and an unselected bit line at bt + 2v0/3, the cell at their crossing has the voltage v0/3. -/
theorem row_half_selected_voltage_eq_third (bt v0 : ℝ) (hv0 : 0 < v0) :
    bt + v0 - (bt + 2 * v0 / 3) = v0 / 3 := by
  ring

/-- With an unselected word line at bt + v0/3 and the selected bit line at bt, the cell at their crossing has the voltage v0/3. -/
theorem column_half_selected_voltage_eq_third (bt v0 : ℝ) (hv0 : 0 < v0) :
    bt + v0 / 3 - bt = v0 / 3 := by
  ring

/-- With an unselected word line at bt + v0/3 and an unselected bit line at bt + 2v0/3, the cell at their crossing has the voltage −v0/3. -/
theorem unselected_cell_voltage_eq_neg_third (bt v0 : ℝ) (hv0 : 0 < v0) :
    bt + v0 / 3 - (bt + 2 * v0 / 3) = (-v0) / 3 := by
  ring

/-- Let the selected cell have the voltage lam·(Dr + Dc + Du), and the two kinds of half-selected cell lam·Dr and lam·Dc. The unselected cell voltage, lam·Dc + lam·Dr minus the selected cell's voltage, is then −lam·Du. -/
theorem unselected_cell_voltage_for_unequal_limits (lam Dr Dc Du : ℝ) (hlam : 0 < lam) (hDr : 0 < Dr) (hDc : 0 < Dc) (hDu : 0 < Du) :
    lam * Dc + lam * Dr - lam * (Dr + Dc + Du) = (-lam) * Du := by
  ring

/-- The n1 − 1 pulses on other cells of the same word line, the m1 − 1 on other cells of the same bit line and the (m1 − 1)(n1 − 1) on all remaining cells add up to m1·n1 − 1. -/
theorem disturb_pulse_count_per_cell (m1 n1 : ℝ) (hm1 : 0 < m1) (hn1 : 0 < n1) :
    n1 - 1 + (m1 - 1) + (m1 - 1) * (n1 - 1) = m1 * n1 - 1 := by
  ring

/-- The derivative of the Fowler–Nordheim factor x² exp(−B1/x) with respect to the field magnitude x is x(2 + B1/x) exp(−B1/x). -/
theorem deriv_fowler_nordheim_field_factor (x B1 : ℝ) (hx : 0 < x) (hB1 : 0 < B1) :
    deriv (fun x ↦ x ^ 2 * exp ((-B1) / x)) x = x * (2 + B1 / x) * exp ((-B1) / x) := by
  have hder : HasDerivAt (fun x ↦ x ^ 2 * exp ((-B1) / x)) _ x :=
    ((hasDerivAt_id' _).fun_pow 2).fun_mul ((hasDerivAt_const _ (-B1)).fun_div (hasDerivAt_id' _) (by positivity)).exp
  rw [hder.deriv]
  field_simp
  ring

end DisturbVoltagesInAFloatingGate
